import Mathlib

/-!
# One-site model of hydrogen diffusion through a barrier and its time lag

Hydrogen crosses an initially empty barrier of thickness L with constant diffusivity D, without drift, trapping or reaction. The source face is held at concentration C0, and the other face is a perfect sink. The barrier is modelled by one storage site at its middle, with concentration c(t) at time t. The site holds w·c atoms per area, so its capacity w is a length. The flux from the source into the site is (2D/L)(C0 − c), and the flux from the site into the sink is (2D/L)c. The site fills with time constant τ = wL/(4D). In this model τ is also the time lag, where the late-time asymptote of the transmitted dose crosses zero. Simpson weights give w = 2L/3, while a uniform grid of spacing L/2 gives w = L/2. The continuous barrier has time lag L²/(6D).
-/

open Real

namespace OneSiteModelOfHydrogenDiffusion

/-- For t > 0, the concentration c(t) = (C0/2)(1 − exp(−4Dt/(wL))) satisfies the balance of the storage site, w·dc/dt = (2D/L)(C0 − c) − (2D/L)c. -/
theorem site_concentration_satisfies_flux_balance (L D C0 t w : ℝ) (hL : 0 < L) (hD : 0 < D) (hC0 : 0 < C0) (ht : 0 < t) (hw : 0 < w) :
    w * deriv (fun t ↦ C0 / 2 * (1 - exp ((-4) * D * t / (w * L)))) t = 2 * D / L * (C0 - C0 / 2 * (1 - exp ((-4) * D * t / (w * L)))) - 2 * D / L * C0 / 2 * (1 - exp ((-4) * D * t / (w * L))) := by
  have hder : HasDerivAt (fun t ↦ C0 / 2 * (1 - exp ((-4) * D * t / (w * L)))) _ t :=
    ((((hasDerivAt_id' _).const_mul ((-4) * D)).div_const (w * L)).exp.const_sub 1).const_mul (C0 / 2)
  rw [hder.deriv]
  field_simp
  ring

/-- With the Simpson capacity w = 2L/3, the time constant wL/(4D) equals L²/(6D). -/
theorem time_constant_for_simpson_capacity (L D : ℝ) (hL : 0 < L) (hD : 0 < D) :
    2 * L / 3 * L / (4 * D) = L ^ 2 / (6 * D) := by
  ring

/-- With the uniform-grid capacity w = L/2, the time constant wL/(4D) equals L²/(8D). -/
theorem time_constant_for_uniform_grid_capacity (L D : ℝ) (hL : 0 < L) (hD : 0 < D) :
    L / 2 * L / (4 * D) = L ^ 2 / (8 * D) := by
  ring

end OneSiteModelOfHydrogenDiffusion
